import Mathlib

/-!
# Fowler–Nordheim programming of a charge-trap cell: threshold shift and a false plateau

An initially uncharged charge-trap cell is programmed at constant voltage V across its dielectric stack, of equivalent oxide thickness T. Electrons tunnel in with the Fowler–Nordheim current density J = AE²·exp(−B/E), where A and B are positive constants. All are captured in a fixed sheet and stay there. The threshold shift ΔV lowers the tunnel field to E = (V−ΔV)/T and grows at a rate proportional to J. Initially the field, current density and rate are E₀, J₀ and r₀.

The theorems use b = B/E₀, the relative shift y = ΔV/V and the reduced time x = t/τ, where τ = V/(b·r₀); log is the natural logarithm. Then J/J₀ = (1−y)²·exp(b−b/(1−y)), and the rate equation b·dy/dx = J/J₀ has the solution y = log(1+x)/(b+log(1+x)). Replacing J/J₀ by its tangent at y = 0 gives a false plateau at y = 1/(b+2).
-/

open Real

namespace FowlerNordheimProgrammingOfACharge

/-- The derivative of the relative current density J/J₀ with respect to the relative shift y is −(b+2) at y = 0. -/
theorem initial_slope_of_current_against_shift (b : ℝ) (hb : 0 < b) :
    deriv (fun y ↦ (1 - y) ^ 2 * exp (b - b / (1 - y))) 0 = -(b + 2) := by
  have hder : HasDerivAt (fun y ↦ (1 - y) ^ 2 * exp (b - b / (1 - y))) _ 0 :=
    (((hasDerivAt_id' _).const_sub 1).fun_pow 2).fun_mul (((hasDerivAt_const _ b).fun_div ((hasDerivAt_id' _).const_sub 1) (by positivity)).const_sub b).exp
  rw [hder.deriv]
  norm_num

/-- For x > 0, the saturating curve w(x) = (1 − exp(−(b+2)x/b))/(b+2) satisfies dw/dx = (1 − (b+2)w)/b, the rate equation with the current replaced by its initial tangent. -/
theorem saturating_shift_solves_tangent_rate_equation (b x : ℝ) (hb : 0 < b) (hx : 0 < x) :
    deriv (fun x ↦ (1 - exp ((-(b + 2)) * x / b)) / (b + 2)) x = (1 - (1 - exp ((-(b + 2)) * x / b))) / b := by
  have hder : HasDerivAt (fun x ↦ (1 - exp ((-(b + 2)) * x / b)) / (b + 2)) _ x :=
    ((((hasDerivAt_id' _).const_mul (-(b + 2))).div_const b).exp.const_sub 1).div_const (b + 2)
  rw [hder.deriv]
  field_simp
  ring

/-- At the false plateau y = 1/(b+2), the full Fowler–Nordheim law gives J/J₀ = ((b+1)/(b+2))²·exp(−b/(b+1)). -/
theorem current_at_false_plateau (b : ℝ) (hb : 0 < b) (hne : 1 - 1 / (b + 2) ≠ 0) :
    (1 - 1 / (b + 2)) ^ 2 * exp (b - b / (1 - 1 / (b + 2))) = ((b + 1) / (b + 2)) ^ 2 * exp ((-b) / (b + 1)) := by
  grind

/-- For the shift y = log(1+x)/(b+log(1+x)) and x > 0, the programming rate relative to its initial value, b·dy/dx, equals (b/(b+log(1+x)))²/(1+x). -/
theorem relative_programming_rate_during_pulse (b x : ℝ) (hb : 0 < b) (hx : 0 < x) (hne : b + log (1 + x) ≠ 0) :
    b * deriv (fun x ↦ log (1 + x) / (b + log (1 + x))) x = (b / (b + log (1 + x))) ^ 2 / (1 + x) := by
  have hder : HasDerivAt (fun x ↦ log (1 + x) / (b + log (1 + x))) _ x :=
    (((hasDerivAt_id' _).const_add 1).log (by positivity)).fun_div ((((hasDerivAt_id' _).const_add 1).log (by positivity)).const_add b) hne
  rw [hder.deriv]
  field_simp
  ring

/-- For the shift y = log(1+x)/(b+log(1+x)) and x > 0, the slope against the logarithm of time, x·dy/dx, equals b/(b+log(1+x))² times x/(1+x). -/
theorem slope_of_shift_against_log_time (b x : ℝ) (hb : 0 < b) (hx : 0 < x) (hne : b + log (1 + x) ≠ 0)
    (hne1 : (b + log (1 + x)) ^ 2 ≠ 0) :
    x * deriv (fun x ↦ log (1 + x) / (b + log (1 + x))) x = b / (b + log (1 + x)) ^ 2 * x / (1 + x) := by
  have hder : HasDerivAt (fun x ↦ log (1 + x) / (b + log (1 + x))) _ x :=
    (((hasDerivAt_id' _).const_add 1).log (by positivity)).fun_div ((((hasDerivAt_id' _).const_add 1).log (by positivity)).const_add b) hne
  rw [hder.deriv]
  ring

end FowlerNordheimProgrammingOfACharge
